import Mathlib

/-!
# A model barrier top and the d-shell energy of octahedral Fe²⁺ with a hybrid functional

A global hybrid functional with Fock exchange fraction a gives an energy linear in a at fixed orbitals and nuclei. Two models are considered, with all variables taken positive.

The first describes a transition state along one coordinate y by W(y) = −kap·y²/2 + a·g1·y. Here −kap is the curvature along y, and g1 is the coefficient of the coupling term a·y.

The second describes a d⁶ ion such as Fe²⁺ in a rigid octahedron of ligands. Here kap is the number of open pairs (an e_g orbital and its ligand partner holding one electron of a given spin), each with d occupation x, so the d population is N = 6 + kap·x. The d-orbital energy relative to the ligand level is p, and q is the direct Coulomb integral within the d shell. The orbital energy is p·N and the Hartree energy is q·N²/2.
-/

open Real

namespace AModelBarrierTopAndThe

/-- The model barrier energy W(y) = −kap·y²/2 + a·g1·y has zero derivative with respect to y at y = a·g1/kap. -/
theorem model_barrier_stationary_point (a kap g1 : ℝ) (ha : 0 < a) (hkap : 0 < kap) (hg1 : 0 < g1) :
    deriv (fun y ↦ (-kap) * y ^ 2 / 2 + a * g1 * y) (a * g1 / kap) + 1 = 1 := by
  have hder : HasDerivAt (fun y ↦ (-kap) * y ^ 2 / 2 + a * g1 * y) _ (a * g1 / kap) :=
    ((((hasDerivAt_id' _).fun_pow 2).const_mul (-kap)).div_const 2).fun_add ((hasDerivAt_id' _).const_mul (a * g1))
  rw [hder.deriv]
  grind

/-- At the barrier top y = a·g1/kap, the model energy equals a²·g1²/(2·kap). -/
theorem model_barrier_top_energy (a kap g1 : ℝ) (ha : 0 < a) (hkap : 0 < kap) (hg1 : 0 < g1) :
    (-kap) * (a * g1 / kap) ^ 2 / 2 + a * g1 * (a * g1 / kap) = a ^ 2 * g1 ^ 2 / (2 * kap) := by
  field_simp
  ring

/-- For the d population N = 6 + kap·x, the orbital energy plus the Hartree energy equals the constant 6p + 18q, plus the linear term (p + 6q)·kap·x, plus the quadratic term q·kap²·x²/2. -/
theorem d_shell_orbital_plus_hartree_energy_expansion (x p q kap : ℝ) (hx : 0 < x) (hp : 0 < p) (hq : 0 < q) (hkap : 0 < kap) :
    p * (6 + kap * x) + q * (6 + kap * x) ^ 2 / 2 = 6 * p + 18 * q + (p + 6 * q) * kap * x + q * kap ^ 2 * x ^ 2 / 2 := by
  ring

end AModelBarrierTopAndThe
